import Mathlib

/-!
# Centre-of-mass separation, mass polarisation and the mass shift of atomic levels

A non-relativistic, field-free atom has a nucleus of mass Ms and electrons of mass ms. The first two theorems treat three electrons, with momenta represented by positive real numbers standing for one Cartesian component. Mt = Ms + 3·ms is the total mass, mus = ms·Ms/(ms + Ms) the reduced mass, and Ptot the total momentum. The momenta p1, p2, p3 are conjugate to the electron positions relative to the nucleus; Psum is their sum. The laboratory momenta are taken as Ms·Ptot/Mt − Psum (nucleus) and pᵢ + ms·Ptot/Mt (electrons). Hkin is the internal kinetic energy.

In the last theorem, xi = ms/Ms, es is a level's fixed-nucleus energy, and ks is the expectation value of Σ pᵢ·pⱼ (i < j) in the fixed-nucleus state, both in atomic units. To first order in mass polarisation, the level's energy in hartrees is taken as (es + ks·xi/(1 + xi))/(1 + xi).
-/

open Real

namespace CentreOfMassSeparationMassPolarisation

/-- For one momentum component, the laboratory kinetic energy of the nucleus and three electrons equals the centre-of-mass term Ptot²/(2·Mt) plus Hkin. Here Hkin is the reduced-mass term (p1² + p2² + p3²)/(2·mus) plus the mass-polarisation term (p1·p2 + p1·p3 + p2·p3)/Ms. -/
theorem kinetic_energy_splits_into_centre_of_mass_and_internal (ms Ms Ptot p1 p2 p3 mus Hkin Mt Psum : ℝ) (hms : 0 < ms) (hMs : 0 < Ms)
    (hPtot : 0 < Ptot) (hp1 : 0 < p1) (hp2 : 0 < p2) (hp3 : 0 < p3)
    (emus : mus = ms * Ms / (ms + Ms))
    (eHkin : Hkin = (p1 ^ 2 + p2 ^ 2 + p3 ^ 2) / (2 * mus) + (p1 * p2 + p1 * p3 + p2 * p3) / Ms)
    (eMt : Mt = Ms + 3 * ms) (ePsum : Psum = p1 + p2 + p3) :
    (Ms * Ptot / Mt - Psum) ^ 2 / (2 * Ms) + ((p1 + ms * Ptot / Mt) ^ 2 + (p2 + ms * Ptot / Mt) ^ 2 + (p3 + ms * Ptot / Mt) ^ 2) / (2 * ms) = Ptot ^ 2 / (2 * Mt) + Hkin := by
  subst ePsum eMt eHkin emus
  field_simp
  ring

/-- At fixed electron mass and momenta, the derivative of the internal kinetic energy with respect to 1/Ms, written as −Ms² times the derivative with respect to Ms, equals Psum²/2. -/
theorem internal_kinetic_energy_derivative_in_inverse_nuclear_mass (ms Ms p1 p2 p3 Psum : ℝ) (hms : 0 < ms) (hMs : 0 < Ms) (hp1 : 0 < p1) (hp2 : 0 < p2)
    (hp3 : 0 < p3) (ePsum : Psum = p1 + p2 + p3) :
    (-Ms ^ 2) * deriv (fun Ms ↦ (p1 ^ 2 + p2 ^ 2 + p3 ^ 2) / (2 * (ms * Ms / (ms + Ms))) + (p1 * p2 + p1 * p3 + p2 * p3) / Ms) Ms = Psum ^ 2 / 2 := by
  subst ePsum
  have hder : HasDerivAt (fun Ms ↦ (p1 ^ 2 + p2 ^ 2 + p3 ^ 2) / (2 * (ms * Ms / (ms + Ms))) + (p1 * p2 + p1 * p3 + p2 * p3) / Ms) _ Ms :=
    ((hasDerivAt_const _ (p1 ^ 2 + p2 ^ 2 + p3 ^ 2)).fun_div ((((hasDerivAt_id' _).const_mul ms).fun_div ((hasDerivAt_id' _).const_add ms) (by positivity)).const_mul 2) (by positivity)).fun_add ((hasDerivAt_const _ (p1 * p2 + p1 * p3 + p2 * p3)).fun_div (hasDerivAt_id' _) (by positivity))
  rw [hder.deriv]
  field_simp
  ring

/-- The derivative of the level energy (es + ks·xi/(1 + xi))/(1 + xi) with respect to the mass ratio xi at xi = 0 is ks − es, the sum of the specific mass shift coefficient ks and the normal mass shift coefficient −es. -/
theorem level_slope_is_sum_of_normal_and_specific_mass_shift_coefficients (es ks : ℝ) :
    deriv (fun xi ↦ (es + ks * xi / (1 + xi)) / (1 + xi)) 0 = ks - es := by
  have hder : HasDerivAt (fun xi ↦ (es + ks * xi / (1 + xi)) / (1 + xi)) _ 0 :=
    ((((hasDerivAt_id' _).const_mul ks).fun_div ((hasDerivAt_id' _).const_add 1) (by positivity)).const_add es).fun_div ((hasDerivAt_id' _).const_add 1) (by positivity)
  rw [hder.deriv]
  ring

end CentreOfMassSeparationMassPolarisation
